import Mathlib

/-!
# Threshold thickness for a pinned dislocation source in a strained film

A dislocation, pinned at two points along its glide plane's steepest slope, bows in circular arcs inside an isotropic film under uniform, equal biaxial strain with a traction-free surface. Assuming line energy Gs·bs²/2 per length and no friction, image forces or self-interaction, it operates as a source (reaches a half circle) when resolved shear stress times pin distance is at least Gs·bs.

Gs is the shear modulus, nus Poisson's ratio, lame the first Lamé constant, es the in-plane tensile strain, en the strain along the film normal, and bs the Burgers vector's length. Lc is the pin distance, th half the arc's central angle. cp and cl are the cosines of the angles that the glide-plane normal and Burgers vector, respectively, make with the in-plane direction perpendicular to the glide plane's trace. Ks is the threshold product of strain and thickness.
-/

open Real

namespace ThresholdThicknessForAPinnedDislocation

/-- With en = −2·nus·es/(1 − nus) and lame = 2·Gs·nus/(1 − 2·nus), the stress along the film normal given by Hooke's law is zero. -/
theorem stress_along_film_normal_vanishes (es Gs nus en lame : ℝ) (hes : 0 < es) (hGs : 0 < Gs) (hnus : 0 < nus)
    (hne : 1 - nus ≠ 0) (hne1 : 1 - 2 * nus ≠ 0) (een : en = (-2) * nus * es / (1 - nus))
    (elame : lame = 2 * Gs * nus / (1 - 2 * nus)) :
    lame * (2 * es + en) + 2 * Gs * en = 0 := by
  subst elame een
  field_simp
  ring

/-- With en = −2·nus·es/(1 − nus) and lame = 2·Gs·nus/(1 − 2·nus), the in-plane normal stress given by Hooke's law equals 2·Gs·es·(1 + nus)/(1 − nus). -/
theorem in_plane_stress_of_biaxially_strained_film (es Gs nus en lame : ℝ) (hes : 0 < es) (hGs : 0 < Gs) (hnus : 0 < nus)
    (hne : 1 - nus ≠ 0) (hne1 : 1 - 2 * nus ≠ 0) (een : en = (-2) * nus * es / (1 - nus))
    (elame : lame = 2 * Gs * nus / (1 - 2 * nus)) :
    lame * (2 * es + en) + 2 * Gs * es = 2 * Gs * es * (1 + nus) / (1 - nus) := by
  subst elame een
  field_simp
  ring

/-- At fixed pin distance Lc, the arc length Lc·th/sin th has the derivative Lc·(sin th − th·cos th)/sin² th with respect to the half angle th, where sin th ≠ 0. -/
theorem deriv_arc_length_wrt_half_angle (Lc th : ℝ) (hLc : 0 < Lc) (hth : 0 < th) (hne : sin th ≠ 0) (hne1 : (sin th) ^ 2 ≠ 0) :
    deriv (fun th ↦ Lc * th / sin th) th = Lc * (sin th - th * cos th) / (sin th) ^ 2 := by
  have hder : HasDerivAt (fun th ↦ Lc * th / sin th) _ th :=
    ((hasDerivAt_id' _).const_mul Lc).fun_div (hasDerivAt_id' _).sin hne
  rw [hder.deriv]
  ring

/-- For a film of thickness Ks/es, with Ks = bs·(1 − nus)/(2·(1 + nus)·cl), the resolved shear stress (the in-plane stress times cl·cp) multiplied by the steepest-slope length across the film, (Ks/es)/cp, equals Gs·bs. -/
theorem shear_stress_times_slope_length_at_threshold_thickness (es Gs bs cl cp nus Ks : ℝ) (hes : 0 < es) (hGs : 0 < Gs) (hbs : 0 < bs) (hcl : 0 < cl)
    (hcp : 0 < cp) (hnus : 0 < nus) (hne : 1 - nus ≠ 0)
    (eKs : Ks = bs * (1 - nus) / (2 * (1 + nus) * cl)) :
    2 * Gs * es * (1 + nus) / (1 - nus) * cl * cp * (Ks / es) / cp = Gs * bs := by
  subst eKs
  field_simp

end ThresholdThicknessForAPinnedDislocation
